import Mathlib

/-!
# Vapour pressure of a compressed solid and pressure of a van der Waals mixture

Two situations at constant temperature are treated; w is the gas constant times the temperature.

In the first, a piston permeable to vapour presses on a pure solid with total pressure s. The vapour beyond it is pure and ideal, with pressure pv = p0·exp((u0·(s − p0) − k·u0·(s − p0)²/2)/w). Here p0 is the vapour pressure without extra load, u0 is the solid's molar volume at p0, and k is its isothermal compressibility at p0. The solid's molar volume at s is u0·(1 − k·(s − p0)).

In the second, a van der Waals gas mixture holds n1 and n2 moles of components 1 and 2 in the total volume Vt. The molar excluded volumes are d1 and d2, and nb = n1·d1 + n2·d2. The attraction parameters are c11 and c22 for like pairs and c12 for unlike pairs.
-/

open Real

namespace VapourPressureOfACompressedSolid

/-- The derivative of the vapour pressure with respect to the total pressure s on the solid equals the molar volume of the solid at s divided by the molar volume w/pv of the ideal vapour. -/
theorem vapour_pressure_slope_eq_molar_volume_ratio (s p0 k u0 w pv : ℝ) (hs : 0 < s) (hp0 : 0 < p0) (hk : 0 < k) (hu0 : 0 < u0) (hw : 0 < w)
    (epv : pv = p0 * exp ((u0 * (s - p0) - k * u0 * (s - p0) ^ 2 / 2) / w)) :
    deriv (fun s ↦ p0 * exp ((u0 * (s - p0) - k * u0 * (s - p0) ^ 2 / 2) / w)) s = u0 * (1 - k * (s - p0)) / (w / pv) := by
  subst epv
  have hder : HasDerivAt (fun s ↦ p0 * exp ((u0 * (s - p0) - k * u0 * (s - p0) ^ 2 / 2) / w)) _ s :=
    (((((hasDerivAt_id' _).sub_const p0).const_mul u0).fun_sub (((((hasDerivAt_id' _).sub_const p0).fun_pow 2).const_mul (k * u0)).div_const 2)).div_const w).exp.const_mul p0
  rw [hder.deriv]
  field_simp
  ring

/-- The derivative of the van der Waals mixture pressure with respect to n2, at constant temperature, total volume and n1, is w/(Vt − nb) + (n1 + n2)·w·d2/(Vt − nb)² − 2·(n1·c12 + n2·c22)/Vt². -/
theorem deriv_van_der_waals_pressure_wrt_n2 (w c11 c12 c22 d1 d2 n1 n2 Vt nb : ℝ) (hw : 0 < w) (hc11 : 0 < c11) (hc12 : 0 < c12)
    (hc22 : 0 < c22) (hd1 : 0 < d1) (hd2 : 0 < d2) (hn1 : 0 < n1) (hn2 : 0 < n2)
    (hVt : 0 < Vt) (hne : Vt - (n1 * d1 + n2 * d2) ≠ 0) (hne1 : Vt - nb ≠ 0)
    (hne2 : (Vt - nb) ^ 2 ≠ 0) (enb : nb = n1 * d1 + n2 * d2) :
    deriv (fun n2 ↦ (n1 + n2) * w / (Vt - (n1 * d1 + n2 * d2)) - (n1 ^ 2 * c11 + 2 * n1 * n2 * c12 + n2 ^ 2 * c22) / Vt ^ 2) n2 = w / (Vt - nb) + (n1 + n2) * w * d2 / (Vt - nb) ^ 2 - 2 * (n1 * c12 + n2 * c22) / Vt ^ 2 := by
  subst enb
  have hder : HasDerivAt (fun n2 ↦ (n1 + n2) * w / (Vt - (n1 * d1 + n2 * d2)) - (n1 ^ 2 * c11 + 2 * n1 * n2 * c12 + n2 ^ 2 * c22) / Vt ^ 2) _ n2 :=
    ((((hasDerivAt_id' _).const_add n1).mul_const w).fun_div ((((hasDerivAt_id' _).mul_const d2).const_add (n1 * d1)).const_sub Vt) hne).fun_sub ((((((hasDerivAt_id' _).const_mul (2 * n1)).mul_const c12).const_add (n1 ^ 2 * c11)).fun_add (((hasDerivAt_id' _).fun_pow 2).mul_const c22)).div_const (Vt ^ 2))
  rw [hder.deriv]
  field_simp
  ring

end VapourPressureOfACompressedSolid
